import Mathlib

/-!
# Instanton exponents and growth rate for large orders of φ⁴ theory

In φ⁴ theory with M components and interaction g(φ²)²/24, perturbative coefficients are assumed to be moments of a cut at coupling −t, dominated by the lowest-action instanton and proportional to (A/t)^p e^(−A/t). They then grow as (−a)^k k! k^b, with a = 1/A and b = p − 1. Assuming non-zero modes and size integrals contribute finite constants, p = (n₀ + n)/2 for n₀ zero modes and n inserted fields. The β function's cut is taken to be the scale derivative of the four-point vertex's cut.

In three dimensions at unit mass, the instanton φ = √(6/t) h at g = −t has action 3J/(2t), where J = ∫h⁴. Jt = 128π/(3√3) is the upper bound on J from the trial function e^(−√3 r). For the coupling v = (M + 8)g/(48π), a3 = 32π/(9 Jt) is the resulting estimate of a at M = 1.
-/

open Real

namespace InstantonExponentsAndGrowthRateFor

/-- In four dimensions, with four translations, one dilatation, M − 1 rotations and four inserted fields, the count b = (n₀ + n)/2 − 1 for the β function equals 3 + M/2. -/
theorem beta_exponent_count_four_dimensions (M : ℝ) (hM : 0 < M) :
    (4 + 1 + (M - 1) + 4) / 2 - 1 = 3 + M / 2 := by
  ring

/-- In dimension 4 − ε, raising the β function's p = (M + 8)/2 by one for the fixed-point coupling gives b = p − 1 = 4 + M/2. -/
theorem fixed_point_exponent_count_epsilon_expansion (M : ℝ) (hM : 0 < M) :
    (M + 8) / 2 + 1 - 1 = 4 + M / 2 := by
  ring

/-- In three dimensions, with the trial value Jt in place of J, the constant A in the coupling v is (3 Jt/2)(M + 8)/(48π). Its reciprocal, the estimate of the growth rate a, equals a3 · 9/(M + 8). -/
theorem trial_growth_rate_three_dimensions (M Jt a3 : ℝ) (hM : 0 < M) (eJt : Jt = 128 * π / (3 * √3)) (ea3 : a3 = 32 * π / (9 * Jt)) :
    1 / (3 * Jt / 2 * (M + 8) / (48 * π)) = a3 * 9 / (M + 8) := by
  subst ea3 eJt
  field_simp
  ring

/-- In three dimensions, with three translations, M − 1 rotations, four inserted fields and p raised by one by the scale derivative, the count b = p − 1 for the β function equals 3 + M/2. -/
theorem beta_exponent_count_three_dimensions (M : ℝ) (hM : 0 < M) :
    (3 + (M - 1) + 4) / 2 + 1 - 1 = 3 + M / 2 := by
  ring

end InstantonExponentsAndGrowthRateFor
